import Mathlib

/-!
# Laser photon statistics with a slowly relaxing gain medium

A laser mode holds n photons, and N molecules are excited. Molecules are pumped at total rate R; each decays at rate γ or emits into the mode at rate g(n+1), without coherence or absorption. Each photon is lost at rate C. The state is stationary and above threshold, with small relative fluctuations and negligible vacuum probability.

Here r = Rg/(γC) is the pump parameter (threshold 1), b = g/γ the saturation parameter, and ep = C/γ (Scully–Lamb limit: ep → 0). Mq and nq are the means of N and n; sq and vq are their variances at leading order in b. Tq is ⟨(N−Mq)²(n−nq)⟩ at leading order, and tauq = Tq/Mq. The variances sfull (of N) and vfull (of n) solve the stationary second-moment equations given Tq. Sfull is the corresponding value of S in b·Var(n) = r + ep·S.
-/

open Real

namespace LaserPhotonStatisticsWithASlowly

/-- With Mq = ep/b, the leading-order variances sq = Mq(1 + ep/r) and vq = r/b + ep(r − 1)/(rb) satisfy the stationary second-moment relation sq + ep·vq = (r + 1 + ep)Mq. -/
theorem leading_order_variances_satisfy_second_moment_relation (r b ep Mq sq vq : ℝ) (hr : 0 < r) (hb : 0 < b) (hep : 0 < ep) (eMq : Mq = ep / b)
    (esq : sq = Mq * (1 + ep / r)) (evq : vq = r / b + ep * (r - 1) / (r * b)) :
    sq + ep * vq = (r + 1 + ep) * Mq := by
  subst evq esq eMq
  field_simp
  ring

/-- For the mean photon number nq = (r − 1)/b and the variance vq = r/b + ep(r − 1)/(rb), the Mandel parameter vq/nq − 1 equals 1/(r − 1) + ep/r. -/
theorem mandel_parameter_from_leading_order_variance (r b ep nq vq : ℝ) (hr : 0 < r) (hb : 0 < b) (hep : 0 < ep) (hne : nq ≠ 0)
    (hne1 : r - 1 ≠ 0) (enq : nq = (r - 1) / b) (evq : vq = r / b + ep * (r - 1) / (r * b)) :
    vq / nq - 1 = 1 / (r - 1) + ep / r := by
  subst evq enq
  field_simp
  ring

/-- If sfull and vfull are obtained from the two stationary second-moment relations with the third moment Tq = Mq·tauq, then (b·vfull − r)/ep equals Sfull = [1 + ep − (r + ep − b·tauq)/(r + b)]/ep. -/
theorem variance_correction_from_second_moment_relations (r b ep tauq Sfull Mq Tq sfull vfull : ℝ) (hr : 0 < r) (hb : 0 < b) (hep : 0 < ep)
    (hne : 2 * r ^ 2 + (r - 1) * ep ≠ 0)
    (etauq : tauq = -(1 + 2 * ep * (3 * r + ep) / (2 * r ^ 2 + (r - 1) * ep)))
    (eSfull : Sfull = (1 + ep - (r + ep - b * tauq) / (r + b)) / ep) (eMq : Mq = ep / b)
    (eTq : Tq = Mq * tauq) (esfull : sfull = ((r + ep) * Mq - b * Tq) / (r + b))
    (evfull : vfull = ((r + 1 + ep) * Mq - sfull) / ep) :
    (b * vfull - r) / ep = Sfull := by
  subst evfull esfull eTq eMq eSfull etauq
  field_simp
  ring

/-- At b = 0, the expression for the variance correction Sfull equals (r − 1)/r for every positive ep. -/
theorem variance_correction_at_zero_saturation_parameter (r ep : ℝ) (hr : 0 < r) (hep : 0 < ep) (hne : r + 0 ≠ 0)
    (hne1 : 2 * r ^ 2 + (r - 1) * ep ≠ 0) :
    (1 + ep - (r + ep - 0 * (-(1 + 2 * ep * (3 * r + ep) / (2 * r ^ 2 + (r - 1) * ep)))) / (r + 0)) / ep = (r - 1) / r := by
  field_simp
  ring

/-- The expression −(4r² + (r + 1)ep)/(r²(2r² + (r − 1)ep)), which is the coefficient of b in the variance correction S, takes the value −2/r² at ep = 0. -/
theorem saturation_coefficient_of_variance_correction_for_fast_medium (r : ℝ) (hr : 0 < r) (hne : r ^ 2 * (2 * r ^ 2 + (r - 1) * 0) ≠ 0) :
    (-(4 * r ^ 2 + (r + 1) * 0)) / (r ^ 2 * (2 * r ^ 2 + (r - 1) * 0)) = (-2) / r ^ 2 := by
  field_simp
  ring

/-- In units with γ = 1, the linearized photon-number noise spectrum 2·ep·nq(ω² + r²)/(((r − 1)ep − ω²)² + r²ω²), with nq = (r − 1)/b, takes the value 2·nq·r²/((r − 1)²ep) at angular frequency ω = 0. -/
theorem photon_number_spectrum_at_zero_frequency (r b ep nq : ℝ) (hr : 0 < r) (hb : 0 < b) (hep : 0 < ep)
    (hne : ((r - 1) * ep - 0 ^ 2) ^ 2 + r ^ 2 * 0 ^ 2 ≠ 0) (hne1 : (r - 1) ^ 2 * ep ≠ 0)
    (enq : nq = (r - 1) / b) :
    2 * ep * ((r - 1) / b) * (0 ^ 2 + r ^ 2) / (((r - 1) * ep - 0 ^ 2) ^ 2 + r ^ 2 * 0 ^ 2) = 2 * nq * r ^ 2 / ((r - 1) ^ 2 * ep) := by
  subst enq
  grind

/-- The function (r − 1)/r², which is the leading-order relative correction to the Scully–Lamb variance divided by ep, has derivative (2 − r)/r³ with respect to the pump parameter r, for r > 0. -/
theorem pump_derivative_of_relative_variance_correction (r : ℝ) (hr : 0 < r) :
    deriv (fun r ↦ (r - 1) / r ^ 2) r = (2 - r) / r ^ 3 := by
  have hder : HasDerivAt (fun r ↦ (r - 1) / r ^ 2) _ r :=
    ((hasDerivAt_id' _).sub_const 1).fun_div ((hasDerivAt_id' _).fun_pow 2) (by positivity)
  rw [hder.deriv]
  field_simp
  ring

end LaserPhotonStatisticsWithASlowly
